import Mathlib

/-!
# Boron implanted through an oxide film: equivalent thickness and skewed profiles

Boron is implanted through an SiO₂ film of thickness T into silicon. The bulk profiles in oxide and silicon have mean depths A and B and standard deviations P and Q. Behind the film, the silicon profile is used from an equivalent thickness onward, the silicon thickness that stops the same dose as the film. For Gaussian profiles this dose matching gives B + (T − A)Q/P; range scaling gives TB/A.

The profiles are then given small skewnesses, ep·a in oxide and ep·b in silicon, as a cubic correction to the Gaussian. u is the depth in the silicon profile under Gaussian matching, measured from B in units of Q; ep·d is the shift of u due to skewness. At the interface u = z = (T − A)/P, and first-order dose matching gives d = (b − a)(z² − 1)/6.
-/

open Real

namespace BoronImplantedThroughAnOxideFilm

/-- The equivalent thickness from Gaussian dose matching minus the one from range scaling equals (T − A)(Q/P − B/A). -/
theorem dose_matching_sub_range_scaling (T A B P Q : ℝ) (hT : 0 < T) (hA : 0 < A) (hB : 0 < B) (hP : 0 < P) (hQ : 0 < Q) :
    B + (T - A) * Q / P - T * B / A = (T - A) * (Q / P - B / A) := by
  field_simp
  ring

/-- The derivative with respect to ep, at ep = 0, of the skewed and shifted silicon profile without its constant prefactor is exp(−u²/2) times the sum of a shape term b(u³ − 3u)/6 and a shift term −ud. -/
theorem deriv_skewed_shifted_profile_at_zero (u b d : ℝ) :
    deriv (fun ep ↦ exp ((-(u + ep * d) ^ 2) / 2) * (1 + ep * b * ((u + ep * d) ^ 3 - 3 * (u + ep * d)) / 6)) 0 = exp ((-u ^ 2) / 2) * (b * (u ^ 3 - 3 * u) / 6 - u * d) := by
  have hder : HasDerivAt (fun ep ↦ exp ((-(u + ep * d) ^ 2) / 2) * (1 + ep * b * ((u + ep * d) ^ 3 - 3 * (u + ep * d)) / 6)) _ 0 :=
    (((((hasDerivAt_id' _).mul_const d).const_add u).fun_pow 2).fun_neg.div_const 2).exp.fun_mul (((((hasDerivAt_id' _).mul_const b).fun_mul (((((hasDerivAt_id' _).mul_const d).const_add u).fun_pow 3).fun_sub ((((hasDerivAt_id' _).mul_const d).const_add u).const_mul 3))).div_const 6).const_add 1)
  rw [hder.deriv]
  ring

/-- At the interface, the shape term and the shift term, each taken as the coefficient of ep in the relative change of concentration, add up to −bz/3 + az(z² − 1)/6. -/
theorem interface_shape_add_shift_coefficient (z a b : ℝ) :
    b * (z ^ 3 - 3 * z) / 6 - z * (b - a) * (z ^ 2 - 1) / 6 = (-b) * z / 3 + a * z * (z ^ 2 - 1) / 6 := by
  ring

end BoronImplantedThroughAnOxideFilm
